import Mathlib

/-!
# Apparent indium content and out-of-plane strain of InAlN with unintended gallium

An InAlN layer, with its c axis along the growth direction, contains unintended gallium, so its composition is In(x)Ga(y)Al(1−x−y)N. Here x and y are the indium and gallium fractions of the metal sites. The strain-free in-plane lattice constant follows Vegard's law without bowing, a = x·s + y·q + (1 − x − y)·p, where p, q and s are the in-plane lattice constants of AlN, GaN and InN. Reading a relaxed film as gallium-free InAlN gives the apparent indium content (a − p)/(s − p).

A layer coherent to GaN is taken to be linearly elastic, with a stress-free surface. Here t is the in-plane strain (tension positive), z is the strain along growth, and k13 and k33 are the elastic constants C13 and C33. The normal stress, k33·z + 2·k13·t, is the derivative of k33·z²/2 + 2·k13·t·z with respect to z.
-/

open Real

namespace ApparentIndiumContentAndOutOf

/-- For a relaxed film read as gallium-free InAlN, the apparent indium content minus the true content x equals y·(q − p)/(s − p). -/
theorem apparent_minus_true_indium_content (x y p q s : ℝ) (hx : 0 < x) (hy : 0 < y) (hp : 0 < p) (hq : 0 < q) (hs : 0 < s)
    (hne : s - p ≠ 0) :
    (x * s + y * q + (1 - x - y) * p - p) / (s - p) - x = y * (q - p) / (s - p) := by
  field_simp
  ring

/-- For a tensile in-plane strain t, the normal stress, written as the z-derivative of k33·z²/2 + 2·k13·t·z, is zero at the out-of-plane strain z = −2·k13·t/k33. -/
theorem normal_stress_vanishes_at_out_of_plane_strain (t k13 k33 : ℝ) (ht : 0 < t) (hk13 : 0 < k13) (hk33 : 0 < k33) :
    deriv (fun z ↦ k33 * z ^ 2 / 2 + 2 * k13 * t * z) ((-2) * k13 * t / k33) = 0 := by
  have hder : HasDerivAt (fun z ↦ k33 * z ^ 2 / 2 + 2 * k13 * t * z) _ ((-2) * k13 * t / k33) :=
    ((((hasDerivAt_id' _).fun_pow 2).const_mul k33).div_const 2).fun_add ((hasDerivAt_id' _).const_mul (2 * k13 * t))
  rw [hder.deriv]
  grind

end ApparentIndiumContentAndOutOf
